import Mathlib

/-!
# Spin splitting across a spin Hall film with closed surfaces

An electric field ef along a film of thickness d drives electrons of opposite spin towards opposite surfaces, which let no spin through. At height z from mid-film, the steady-state spin splitting, the electrochemical potential (as an energy) of up electrons minus that of down electrons, is μ(z) = 2·q·th·ef·L·sinh(z/L)/cosh(d/(2L)). Here q is the elementary charge, th the spin Hall angle and L the spin diffusion length. The spin current density js, the charge current density of up electrons minus that of down electrons along z, is taken as sg/(2q)·dμ/dz − th·sg·ef, with sg the total conductivity. Ns is the change of total electron density per unit change of chemical potential, and Dd is the diffusion coefficient. The Einstein relation reads sg = q²·Ns·Dd.
-/

open Real

namespace SpinSplittingAcrossASpinHall

/-- At the upper surface, z = d/2, the spin splitting has the slope 2·q·th·ef. -/
theorem splitting_slope_at_upper_surface (d L q th ef : ℝ) (hd : 0 < d) (hL : 0 < L) (hq : 0 < q) (hth : 0 < th) (hef : 0 < ef) :
    deriv (fun z ↦ 2 * q * th * ef * L * sinh (z / L) / cosh (d / (2 * L))) (d / 2) = 2 * q * th * ef := by
  have hder : HasDerivAt (fun z ↦ 2 * q * th * ef * L * sinh (z / L) / cosh (d / (2 * L))) _ (d / 2) :=
    (((hasDerivAt_id' _).div_const L).sinh.const_mul (2 * q * th * ef * L)).div_const (cosh (d / (2 * L)))
  rw [hder.deriv]
  field_simp

/-- At the lower surface, z = −d/2, the spin splitting has the slope 2·q·th·ef. -/
theorem splitting_slope_at_lower_surface (d L q th ef : ℝ) (hd : 0 < d) (hL : 0 < L) (hq : 0 < q) (hth : 0 < th) (hef : 0 < ef) :
    deriv (fun z ↦ 2 * q * th * ef * L * sinh (z / L) / cosh (d / (2 * L))) ((-d) / 2) = 2 * q * th * ef := by
  have hder : HasDerivAt (fun z ↦ 2 * q * th * ef * L * sinh (z / L) / cosh (d / (2 * L))) _ ((-d) / 2) :=
    (((hasDerivAt_id' _).div_const L).sinh.const_mul (2 * q * th * ef * L)).div_const (cosh (d / (2 * L)))
  rw [hder.deriv]
  simp only [Real.sinh_eq, Real.cosh_eq, Real.tanh_eq_sinh_div_cosh]
  field_simp
  ring

/-- The spin splitting at the upper surface is 2·q·th·ef·L·tanh(d/(2L)). -/
theorem splitting_at_upper_surface (d L q th ef : ℝ) (hd : 0 < d) (hL : 0 < L) (hq : 0 < q) (hth : 0 < th) (hef : 0 < ef) :
    2 * q * th * ef * L * sinh (d / 2 / L) / cosh (d / (2 * L)) = 2 * q * th * ef * L * tanh (d / (2 * L)) := by
  rw [Real.tanh_eq_sinh_div_cosh]
  field_simp

/-- For z > 0, the spin current density that belongs to the splitting μ(z) is −th·sg·ef·(1 − cosh(z/L)/cosh(d/(2L))). -/
theorem spin_current_above_mid_film (z d L q th ef sg js : ℝ) (hz : 0 < z) (hd : 0 < d) (hL : 0 < L) (hq : 0 < q)
    (hth : 0 < th) (hef : 0 < ef) (hsg : 0 < sg)
    (ejs : js = sg / (2 * q) * deriv (fun z ↦ 2 * q * th * ef * L * sinh (z / L) / cosh (d / (2 * L))) z - th * sg * ef) :
    js = (-th) * sg * ef * (1 - cosh (z / L) / cosh (d / (2 * L))) := by
  subst ejs
  have hder : HasDerivAt (fun z ↦ 2 * q * th * ef * L * sinh (z / L) / cosh (d / (2 * L))) _ z :=
    (((hasDerivAt_id' _).div_const L).sinh.const_mul (2 * q * th * ef * L)).div_const (cosh (d / (2 * L)))
  rw [hder.deriv]
  field_simp
  ring

/-- The spin flux th·sg·ef/q, with sg from the Einstein relation, gives 2·q·th·ef·L when multiplied by L/Dd and by the factor 2/Ns that converts a spin density into a splitting. -/
theorem splitting_prefactor_from_diffusion (L q th ef Ns Dd : ℝ) (hL : 0 < L) (hq : 0 < q) (hth : 0 < th) (hef : 0 < ef)
    (hNs : 0 < Ns) (hDd : 0 < Dd) :
    2 / Ns * (th * q ^ 2 * Ns * Dd * ef / q) * L / Dd = 2 * q * th * ef * L := by
  field_simp

end SpinSplittingAcrossASpinHall
